import Mathlib

/-!
# Measuring carbon in silicon by infrared absorption: slab thickness and error sensitivities

Carbon in silicon and the lattice both absorb at 607 cm⁻¹, with absorption coefficients a and b. At normal incidence, neglecting internal reflections, a slab of thickness d transmits T₀·exp(−(a+b)d), with constant surface factor T₀; carbon-free references have a = 0 and the same b. Test readings carry additive, thickness-independent noise; references are noise-free. To first order, the relative error of a is proportional to exp((a+b)d)/(ad), which is smallest at d = 1/(a+b). Cutting at 1/b instead multiplies this minimum by exp(r)/(1+r), where r = a/b.

The test slab's (mean) transmittance is t, and q is that of an equally thick reference. Their thickness is d, except where f appears: there it is d+f, and d is the thickness of a thinner reference with transmittance p. A faulty gauge multiplies every thickness by the factor g.
-/

open Real

namespace MeasuringCarbonInSiliconByInfrared

/-- The inferred carbon absorption coefficient ln(q/t)/d has derivative −1/(d·t) with respect to the test transmittance t. -/
theorem carbon_coefficient_deriv_test_transmittance (d t q : ℝ) (hd : 0 < d) (ht : 0 < t) (hq : 0 < q) :
    deriv (fun t ↦ log (q / t) / d) t = (-1) / (d * t) := by
  have hder : HasDerivAt (fun t ↦ log (q / t) / d) _ t :=
    (((hasDerivAt_const _ q).fun_div (hasDerivAt_id' _) (by positivity)).log (by positivity)).div_const d
  rw [hder.deriv]
  field_simp
  ring

/-- The logarithm of exp((a+b)d)/(ad), the relative error of a up to a constant factor, has derivative a + b − 1/d with respect to the thickness d. -/
theorem log_relative_error_deriv_thickness (a b d : ℝ) (ha : 0 < a) (hb : 0 < b) (hd : 0 < d) :
    deriv (fun d ↦ log (exp ((a + b) * d) / (a * d))) d = a + b - 1 / d := by
  have hder : HasDerivAt (fun d ↦ log (exp ((a + b) * d) / (a * d))) _ d :=
    (((hasDerivAt_id' _).const_mul (a + b)).exp.fun_div ((hasDerivAt_id' _).const_mul a) (by positivity)).log (by positivity)
  rw [hder.deriv]
  field_simp

/-- At fixed lattice coefficient b, the optimal thickness 1/(a+b) has derivative −1/(a+b)² with respect to the carbon coefficient a. -/
theorem optimal_thickness_deriv_carbon_coefficient (a b : ℝ) (ha : 0 < a) (hb : 0 < b) :
    deriv (fun a ↦ 1 / (a + b)) a = (-1) / (a + b) ^ 2 := by
  have hder : HasDerivAt (fun a ↦ 1 / (a + b)) _ a :=
    (hasDerivAt_const _ 1).fun_div ((hasDerivAt_id' _).add_const b) (by positivity)
  rw [hder.deriv]
  ring

/-- The inferred total absorption coefficient, the carbon part ln(q/t)/(d+f) plus the lattice part ln(p/q)/f, has derivative (1/(d+f) − 1/f)/q with respect to the transmittance q of the thicker reference. -/
theorem total_coefficient_deriv_thick_reference_transmittance (d t q p f : ℝ) (hd : 0 < d) (ht : 0 < t) (hq : 0 < q) (hp : 0 < p) (hf : 0 < f) :
    deriv (fun q ↦ log (q / t) / (d + f) + log (p / q) / f) q = (1 / (d + f) - 1 / f) / q := by
  have hder : HasDerivAt (fun q ↦ log (q / t) / (d + f) + log (p / q) / f) _ q :=
    ((((hasDerivAt_id' _).div_const t).log (by positivity)).div_const (d + f)).fun_add ((((hasDerivAt_const _ p).fun_div (hasDerivAt_id' _) (by positivity)).log (by positivity)).div_const f)
  rw [hder.deriv]
  field_simp
  ring

/-- If the thicknesses d and d+f are both multiplied by g while the transmittances stay the same, the inferred total absorption coefficient is divided by g. -/
theorem gauge_factor_divides_total_coefficient (d t q p g f : ℝ) (hd : 0 < d) (ht : 0 < t) (hq : 0 < q) (hp : 0 < p) (hg : 0 < g)
    (hf : 0 < f) (hne : g * (d + f) - g * d ≠ 0) :
    log (q / t) / (g * (d + f)) + log (p / q) / (g * (d + f) - g * d) = (log (q / t) / (d + f) + log (p / q) / f) / g := by
  grind

/-- The factor exp(r)/(1+r), by which the relative error at thickness 1/b exceeds its minimum, has derivative r·exp(r)/(1+r)² with respect to the ratio r > 0 of carbon to lattice absorption. -/
theorem common_thickness_cost_deriv_absorption_ratio (r : ℝ) (hr : 0 < r) :
    deriv (fun r ↦ exp r / (1 + r)) r = r * exp r / (1 + r) ^ 2 := by
  have hder : HasDerivAt (fun r ↦ exp r / (1 + r)) _ r :=
    (hasDerivAt_id' _).exp.fun_div ((hasDerivAt_id' _).const_add 1) (by positivity)
  rw [hder.deriv]
  ring

end MeasuringCarbonInSiliconByInfrared
